import Mathlib

/-!
# Energies of a spherical-cap island and of a strained layer on a rigid substrate

A film of surface energy g lies on a flat, rigid substrate with work of adhesion W; w = W/(2g) and δ = 1−w. An unstrained island without edge energy is a spherical cap of base radius a and height Hc. Its free energy is g times the free area π(a²+Hc²) plus g−W times the contact area πa². At equilibrium, with curvature radius R, Hc = 2Rδ and a² = 4R²δ(1−δ); the shape factor f = δ²(1+2w) is the cap's volume divided by 4πR³/3. The symbol s means δ in the two cap-energy theorems and w in the shape-factor theorem.

For a strained cubic (001) layer in linear elasticity, ca and cb are the elastic constants C₁₁ and C₁₂, and es is the strain along both in-plane axes. The free surface fixes the normal strain at −2·cb·es/ca.
-/

open Real

namespace EnergiesOfASphericalCapIsland

/-- With s = δ, so that W = 2g(1−s), the free-surface and contact terms of a spherical cap's energy add up to πg(Hc² + 2s·a²). -/
theorem cap_energy_in_height_and_base_radius (a Hc g s : ℝ) (ha : 0 < a) (hHc : 0 < Hc) (hg : 0 < g) (hs : 0 < s) :
    g * π * (a ^ 2 + Hc ^ 2) + (g - 2 * g * (1 - s)) * π * a ^ 2 = π * g * (Hc ^ 2 + 2 * s * a ^ 2) := by
  ring

/-- With s = δ, inserting the equilibrium height 2s and squared base radius 4s(1−s), for lengths in units of R, into the cap energy gives 4πs²(3−2s) in units of gR². -/
theorem cap_energy_at_equilibrium_dimensions (s : ℝ) (hs : 0 < s) :
    π * ((2 * s) ^ 2 + 2 * s * 4 * s * (1 - s)) = 4 * π * s ^ 2 * (3 - 2 * s) := by
  ring

/-- With s = w, the ratio of adhesion to cohesion, the shape factor (1−s)²(1+2s) equals 1 − 3s² + 2s³. -/
theorem shape_factor_as_cubic_in_adhesion_ratio (s : ℝ) (hs : 0 < s) :
    (1 - s) ^ 2 * (1 + 2 * s) = 1 - 3 * s ^ 2 + 2 * s ^ 3 := by
  ring

/-- The elastic energy density of a cubic (001) layer with in-plane strain es and normal strain −2·cb·es/ca equals es² times the biaxial modulus ca + cb − 2cb²/ca. -/
theorem strained_layer_energy_density_eq_biaxial_modulus_mul_strain_sq (ca cb es : ℝ) (hca : 0 < ca) (hcb : 0 < cb) (hes : 0 < es) :
    ca * (2 * es ^ 2 + ((-2) * cb * es / ca) ^ 2) / 2 + cb * (es ^ 2 + 2 * es * ((-2) * cb * es / ca)) = (ca + cb - 2 * cb ^ 2 / ca) * es ^ 2 := by
  field_simp
  ring

end EnergiesOfASphericalCapIsland
